import Mathlib

/-!
# Photon condensation in a microcavity: trap potential, longitudinal order and detector calibration

Photons occupy a paraxial microcavity with axial mirror separation DS, mirror curvature radius RS, refractive index nS and longitudinal order qS; cS is the vacuum speed of light, rhoS the distance from the axis, wcS the angular cutoff frequency, massS the photon mass divided by ħ. For a plane–concave cavity, qcomp is the order inferred from RS, cutoff frequency vcS, line spacing vtS (ordinary frequencies) and mode radius wS (1/e² intensity).

At temperature T, line j has the Bose count rate Φ(j) = 2(j+1)·etS/(exp(uu+jx)−1), with x = h·vtS/(k_B·T). Here etS is the count rate per photon and uu = (E₀−μ)/(k_B·T), with E₀ the lowest level and μ the chemical potential. Three lines j = ℓd (ℓ = 0, 1, 2) give y_ℓ = 2(ℓd+1)/Φ(ℓd) = (exp(uu)·rr^ℓ−1)/etS, where rr = exp(xd). Their relative count-rate changes ea, eb, ec are multiplied by zero and drop out.
-/

open Real

namespace PhotonCondensationInAMicrocavityTrap

/-- For two mirrors of equal radius, with separation DS − t·rhoS²/RS and expansion parameter t, the derivative of the local angular cutoff frequency with respect to t at t = 0 is massS·Ω²·rhoS²/2. This is a harmonic potential divided by ħ, with Ω = (cS/nS)/√(DS·RS/2). -/
theorem two_curved_mirrors_first_order_harmonic_potential (cS nS DS RS qS rhoS wcS massS : ℝ) (hcS : 0 < cS) (hnS : 0 < nS) (hDS : 0 < DS)
    (hRS : 0 < RS) (hqS : 0 < qS) (hrhoS : 0 < rhoS) (hne : DS - 0 * rhoS ^ 2 / RS ≠ 0)
    (ewcS : wcS = cS * qS * π / (nS * DS)) (emassS : massS = nS ^ 2 * wcS / cS ^ 2) :
    deriv (fun t ↦ cS / nS * qS * π / (DS - t * rhoS ^ 2 / RS)) 0 = massS * (cS / (nS * √(DS * RS / 2))) ^ 2 * rhoS ^ 2 / 2 := by
  subst emassS ewcS
  have hder : HasDerivAt (fun t ↦ cS / nS * qS * π / (DS - t * rhoS ^ 2 / RS)) _ 0 :=
    (hasDerivAt_const _ (cS / nS * qS * π)).fun_div ((((hasDerivAt_id' _).mul_const (rhoS ^ 2)).div_const RS).const_sub DS) (by positivity)
  rw [hder.deriv]
  field_simp
  rw [Real.sq_sqrt (by positivity)]
  ring

/-- The logarithmic derivative of the inferred longitudinal order qcomp with respect to the line spacing vtS is −3/2, with the other readings held fixed. -/
theorem inferred_order_log_derivative_line_spacing (cS RS wS vtS vcS qcomp : ℝ) (hcS : 0 < cS) (hRS : 0 < RS) (hwS : 0 < wS)
    (hvtS : 0 < vtS) (hvcS : 0 < vcS)
    (eqcomp : qcomp = 2 * (cS / (π * wS * √(2 * vtS * vcS))) * (vcS * wS ^ 2 / (2 * vtS * RS)) * vcS / cS) :
    vtS * deriv (fun vtS ↦ 2 * (cS / (π * wS * √(2 * vtS * vcS))) * (vcS * wS ^ 2 / (2 * vtS * RS)) * vcS / cS) vtS / qcomp = (-3) / 2 := by
  subst eqcomp
  have hder : HasDerivAt (fun vtS ↦ 2 * (cS / (π * wS * √(2 * vtS * vcS))) * (vcS * wS ^ 2 / (2 * vtS * RS)) * vcS / cS) _ vtS :=
    (((((hasDerivAt_const _ cS).fun_div (((((hasDerivAt_id' _).const_mul 2).mul_const vcS).sqrt (by positivity)).const_mul (π * wS)) (by positivity)).const_mul 2).fun_mul ((hasDerivAt_const _ (vcS * wS ^ 2)).fun_div (((hasDerivAt_id' _).const_mul 2).mul_const RS) (by positivity))).mul_const vcS).div_const cS
  rw [hder.deriv]
  field_simp
  rw [Real.sq_sqrt (by positivity)]
  ring

/-- The logarithmic derivative of the inferred longitudinal order qcomp with respect to the mode radius wS is 1, with the other readings held fixed. -/
theorem inferred_order_log_derivative_mode_radius (cS RS wS vtS vcS qcomp : ℝ) (hcS : 0 < cS) (hRS : 0 < RS) (hwS : 0 < wS)
    (hvtS : 0 < vtS) (hvcS : 0 < vcS)
    (eqcomp : qcomp = 2 * (cS / (π * wS * √(2 * vtS * vcS))) * (vcS * wS ^ 2 / (2 * vtS * RS)) * vcS / cS) :
    wS * deriv (fun wS ↦ 2 * (cS / (π * wS * √(2 * vtS * vcS))) * (vcS * wS ^ 2 / (2 * vtS * RS)) * vcS / cS) wS / qcomp = 1 := by
  subst eqcomp
  have hder : HasDerivAt (fun wS ↦ 2 * (cS / (π * wS * √(2 * vtS * vcS))) * (vcS * wS ^ 2 / (2 * vtS * RS)) * vcS / cS) _ wS :=
    (((((hasDerivAt_const _ cS).fun_div (((hasDerivAt_id' _).const_mul π).mul_const (√(2 * vtS * vcS))) (by positivity)).const_mul 2).fun_mul ((((hasDerivAt_id' _).fun_pow 2).const_mul vcS).div_const (2 * vtS * RS))).mul_const vcS).div_const cS
  rw [hder.deriv]
  field_simp
  ring

/-- For three equally spaced lines of the Bose spectrum, (y₂ − y₁)/(y₁ − y₀) = rr, provided y₁ ≠ y₀. -/
theorem inverse_rate_difference_ratio_eq_rr (uu etS rr ea eb ec : ℝ) (huu : 0 < uu) (hetS : 0 < etS) (hrr : 0 < rr)
    (hne : (exp uu * rr - 1) / (etS * (1 + 0 * eb)) - (exp uu - 1) / (etS * (1 + 0 * ea)) ≠ 0)
    (hne1 : etS * (1 + 0 * ec) ≠ 0) (hne2 : etS * (1 + 0 * eb) ≠ 0)
    (hne3 : etS * (1 + 0 * ea) ≠ 0) :
    ((exp uu * rr ^ 2 - 1) / (etS * (1 + 0 * ec)) - (exp uu * rr - 1) / (etS * (1 + 0 * eb))) / ((exp uu * rr - 1) / (etS * (1 + 0 * eb)) - (exp uu - 1) / (etS * (1 + 0 * ea))) = rr := by
  grind

/-- The second difference of the degeneracy-weighted inverse count rates is y₀ − 2y₁ + y₂ = exp(uu)·(rr − 1)²/etS. -/
theorem inverse_rate_second_difference (uu etS rr ea eb ec : ℝ) (huu : 0 < uu) (hetS : 0 < etS) (hrr : 0 < rr)
    (hne : etS * (1 + 0 * ea) ≠ 0) (hne1 : etS * (1 + 0 * eb) ≠ 0)
    (hne2 : etS * (1 + 0 * ec) ≠ 0) :
    (exp uu - 1) / (etS * (1 + 0 * ea)) - 2 * ((exp uu * rr - 1) / (etS * (1 + 0 * eb))) + (exp uu * rr ^ 2 - 1) / (etS * (1 + 0 * ec)) = exp uu * (rr - 1) ^ 2 / etS := by
  ring

/-- The degeneracy-weighted inverse count rates satisfy y₁² − y₀y₂ = exp(uu)·(rr − 1)²/etS². -/
theorem inverse_rate_middle_square_minus_outer_product (uu etS rr ea eb ec : ℝ) (huu : 0 < uu) (hetS : 0 < etS) (hrr : 0 < rr)
    (hne : etS * (1 + 0 * eb) ≠ 0) (hne1 : etS * (1 + 0 * ea) ≠ 0)
    (hne2 : etS * (1 + 0 * ec) ≠ 0) :
    ((exp uu * rr - 1) / (etS * (1 + 0 * eb))) ^ 2 - (exp uu - 1) / (etS * (1 + 0 * ea)) * ((exp uu * rr ^ 2 - 1) / (etS * (1 + 0 * ec))) = exp uu * (rr - 1) ^ 2 / etS ^ 2 := by
  ring

/-- Three equally spaced lines of the Bose spectrum give the detector's count rate per photon as etS = (y₀ − 2y₁ + y₂)/(y₁² − y₀y₂), provided the denominator is nonzero. -/
theorem count_rate_per_photon_from_three_lines (uu etS rr ea eb ec : ℝ) (huu : 0 < uu) (hetS : 0 < etS) (hrr : 0 < rr)
    (hne : ((exp uu * rr - 1) / (etS * (1 + 0 * eb))) ^ 2 - (exp uu - 1) / (etS * (1 + 0 * ea)) * ((exp uu * rr ^ 2 - 1) / (etS * (1 + 0 * ec))) ≠ 0)
    (hne1 : etS * (1 + 0 * ea) ≠ 0) (hne2 : etS * (1 + 0 * eb) ≠ 0)
    (hne3 : etS * (1 + 0 * ec) ≠ 0) :
    ((exp uu - 1) / (etS * (1 + 0 * ea)) - 2 * ((exp uu * rr - 1) / (etS * (1 + 0 * eb))) + (exp uu * rr ^ 2 - 1) / (etS * (1 + 0 * ec))) / (((exp uu * rr - 1) / (etS * (1 + 0 * eb))) ^ 2 - (exp uu - 1) / (etS * (1 + 0 * ea)) * ((exp uu * rr ^ 2 - 1) / (etS * (1 + 0 * ec)))) = etS := by
  grind

end PhotonCondensationInAMicrocavityTrap
